import Mathlib

/-!
# Lot, wafer and site variances of the sheet resistance of sputtered TiN films

The sheet resistance of sputtered TiN films is read in a balanced nested design: aa lots, bb wafers per lot and nn sites per wafer, giving N = aa·bb·nn readings. Each reading is a fixed mean plus mutually independent, zero-mean lot, wafer and site terms, whose variances (not standard deviations) are sL, sW and sE. All six symbols are positive real numbers in the theorems.

The following consequences of this model are taken as premises. The expected mean squares of the site, wafer and lot levels are sE, sE + nn·sW and sE + nn·sW + bb·nn·sL, with aa·bb·(nn − 1), aa·(bb − 1) and aa − 1 degrees of freedom. The three sums of squares add up to the total sum of squares. The grand mean has variance sL/aa + sW/(aa·bb) + sE/N. The theorems are algebraic identities between these expressions.
-/

open Real

namespace LotWaferAndSiteVariancesOf

/-- The variance of the grand mean, sL/aa + sW/(aa·bb) + sE/N, equals the expected lot mean square divided by the number of readings N. -/
theorem grand_mean_variance_eq_expected_lot_mean_square_div_readings (sE sW sL aa bb nn : ℝ) (hsE : 0 < sE) (hsW : 0 < sW) (hsL : 0 < sL) (haa : 0 < aa)
    (hbb : 0 < bb) (hnn : 0 < nn) :
    sL / aa + sW / (aa * bb) + sE / (aa * bb * nn) = (sE + nn * sW + bb * nn * sL) / (aa * bb * nn) := by
  field_simp
  ring

/-- For N ≠ 1, the expected sample variance of all readings, written as the sum of the three expected mean squares, each times its degrees of freedom, divided by N − 1, equals sE + [(N − nn)/(N − 1)]·sW + [(N − bb·nn)/(N − 1)]·sL. -/
theorem expected_sample_variance_in_variance_components (sE sW sL aa bb nn : ℝ) (hsE : 0 < sE) (hsW : 0 < sW) (hsL : 0 < sL) (haa : 0 < aa)
    (hbb : 0 < bb) (hnn : 0 < nn) (hne : aa * bb * nn - 1 ≠ 0) :
    (aa * bb * (nn - 1) * sE + aa * (bb - 1) * (sE + nn * sW) + (aa - 1) * (sE + nn * sW + bb * nn * sL)) / (aa * bb * nn - 1) = sE + (aa * bb * nn - nn) / (aa * bb * nn - 1) * sW + (aa * bb * nn - bb * nn) / (aa * bb * nn - 1) * sL := by
  field_simp
  ring

end LotWaferAndSiteVariancesOf
